import Mathlib

/-!
# Two algebraic steps toward the shortest uniform interband-transition isolator

A travelling index modulation cos(Ωt − qz) couples two modes of a lossless silicon waveguide of length L, with uniform coupling κ and slowly varying envelopes. Light of angular frequency ω enters mode 1 and converts to mode 2, at ω + Ω forward and ω − Ω backward. The two phase mismatches differ by Δ = β₂(ω + Ω) − β₂(ω − Ω), where β₂ is the propagation constant of mode 2.

In the theorems, w is Ω, c0 is β₂(ω), and c1, c2, c3 are the first, second and third derivatives of β₂ with respect to angular frequency at ω. These five are assumed positive.

Full forward conversion requires phase matching and κL = (m + ½)π, with m = 0, 1, 2, … Zero backward conversion then requires ΔL = 2π√(j² − (m + ½)²), with integer j ≥ m + 1. The variable mm0 is m, treated as real.
-/

open Real

namespace TwoAlgebraicStepsTowardTheShortest

/-- With β₂ replaced by its cubic Taylor polynomial about ω, the difference β₂(ω + Ω) − β₂(ω − Ω) equals 2β₂′Ω + β₂‴Ω³/3. The constant term and the group-velocity dispersion term cancel. -/
theorem mismatch_difference_to_third_order (w c0 c1 c2 c3 : ℝ) (hw : 0 < w) (hc0 : 0 < c0) (hc1 : 0 < c1) (hc2 : 0 < c2)
    (hc3 : 0 < c3) :
    c0 + c1 * w + c2 * w ^ 2 / 2 + c3 * w ^ 3 / 6 - (c0 + c1 * (-w) + c2 * (-w) ^ 2 / 2 + c3 * (-w) ^ 3 / 6) = 2 * c1 * w + c3 * w ^ 3 / 3 := by
  ring

/-- At j = m + 1, the radicand j² − (m + ½)² in the condition for full forward and zero backward conversion equals m + ¾. -/
theorem radicand_at_first_backward_null (mm0 : ℝ) :
    (mm0 + 1) ^ 2 - (mm0 + 1 / 2) ^ 2 = mm0 + 3 / 4 := by
  ring

end TwoAlgebraicStepsTowardTheShortest
